import Mathlib

/-!
# Melt depth of laser-melted silicon from its transient conductance

A silicon strip of length l and width b is laser-melted to uniform depth d. It lies in series with a load resistance R across a fixed source voltage Vb. The melt is ohmic, with uniform resistivity r, equipotential end electrodes without contact resistance, and insulated sides. Potentials are steady at each instant.

The melt conductance b·d/(r·l) is written g or gd. U is a trial potential at the electrode between strip and load, so g·(Vb − U)² + U²/R is the Joule heat per unit time for a linear potential along the melt. Vd and V denote the load voltage set up by the melt alone. The solid, with photoconductance s parallel to the melt, carries the photocurrent Iph; Vrec is the recorded load voltage, which includes the photocurrent's contribution. The voltage-divider expressions for Vd and Vrec are taken as premises.
-/

open Real

namespace MeltDepthOfLaserMeltedSilicon

/-- The Joule heat per unit time in melt and load, g·(Vb − U)² + U²/R, equals (1 + g·R)/R times the square of U − g·R·Vb/(1 + g·R), plus the term g·Vb²/(1 + g·R), which does not depend on U. -/
theorem joule_heat_completed_square (R Vb U g : ℝ) (hR : 0 < R) (hVb : 0 < Vb) (hU : 0 < U) (hg : 0 < g) :
    g * (Vb - U) ^ 2 + U ^ 2 / R = (1 + g * R) / R * (U - g * R * Vb / (1 + g * R)) ^ 2 + g * Vb ^ 2 / (1 + g * R) := by
  field_simp
  ring

/-- If the melt conductance is gd = b·d/(r·l) and the load voltage is Vd = gd·R·Vb/(1 + gd·R), then r·l·Vd/(b·R·(Vb − Vd)) equals the melt depth d. -/
theorem melt_depth_from_load_voltage (l b d r R Vb gd Vd : ℝ) (hl : 0 < l) (hb : 0 < b) (hd : 0 < d) (hr : 0 < r) (hR : 0 < R)
    (hVb : 0 < Vb) (hne : b * R * (Vb - Vd) ≠ 0) (egd : gd = b * d / (r * l))
    (eVd : Vd = gd * R * Vb / (1 + gd * R)) :
    r * l * Vd / (b * R * (Vb - Vd)) = d := by
  subst eVd egd
  field_simp
  ring

/-- Let Vrec be the load voltage with the melt conductance gd = b·d/(r·l) and the photoconductance s in parallel, and let the photocurrent be Iph = s·(Vb − Vrec). Then r·l·(Vrec − R·Iph)/(b·R·(Vb − Vrec)) equals the melt depth d. -/
theorem melt_depth_from_recorded_voltage_and_photocurrent (l b d r R Vb s gd Vrec Iph : ℝ) (hl : 0 < l) (hb : 0 < b) (hd : 0 < d) (hr : 0 < r)
    (hR : 0 < R) (hVb : 0 < Vb) (hs : 0 < s) (hne : b * R * (Vb - Vrec) ≠ 0)
    (egd : gd = b * d / (r * l)) (eVrec : Vrec = Vb * R * (gd + s) / (1 + R * (gd + s)))
    (eIph : Iph = s * (Vb - Vrec)) :
    r * l * (Vrec - R * Iph) / (b * R * (Vb - Vrec)) = d := by
  subst eIph eVrec egd
  field_simp
  ring

/-- For the depth d(V) = r·l·V/(b·R·(Vb − V)) at fixed r, l, b, R and Vb, with V positive and different from Vb, the relative sensitivity (V/d)·∂d/∂V equals Vb/(Vb − V). -/
theorem relative_sensitivity_of_depth_to_load_voltage (l b r R Vb V : ℝ) (hl : 0 < l) (hb : 0 < b) (hr : 0 < r) (hR : 0 < R) (hVb : 0 < Vb)
    (hV : 0 < V) (hne : r * l * V / (b * R * (Vb - V)) ≠ 0) (hne1 : b * R * (Vb - V) ≠ 0)
    (hne2 : Vb - V ≠ 0) :
    V / (r * l * V / (b * R * (Vb - V))) * deriv (fun V ↦ r * l * V / (b * R * (Vb - V))) V = Vb / (Vb - V) := by
  have hder : HasDerivAt (fun V ↦ r * l * V / (b * R * (Vb - V))) _ V :=
    ((hasDerivAt_id' _).const_mul (r * l)).fun_div (((hasDerivAt_id' _).const_sub Vb).const_mul (b * R)) hne1
  rw [hder.deriv]
  field_simp
  ring

end MeltDepthOfLaserMeltedSilicon
